import Mathlib

/-!
# Relaxation times and step response of a skyrmion pair in a synthetic antiferromagnet

Two rigid skyrmions in antiparallel-coupled layers obey massless Thiele equations with gyrocouplings +Gs and −Gs and friction coefficient Gm each. A spring of constant ks binds their cores. The pair has effective mass Msy = Gs²/ks and damping ratio etS = Gm/Gs. A particle of mass Msy and friction 2·Gm relaxes in the time t0S = Msy/(2·Gm). The pair relaxes in tauS = (1 + etS²)·t0S, and its separation lags behind its velocity by tdS = Gm/(2·ks).

A constant total force Fs is switched on at time zero, with the cores coinciding. The terminal velocity is VinS = Fs/(2·Gm). The midpoint velocity along the force at time tt is taken as given: VxS = VinS·(1 − exp(−tt/tauS)/(1 + etS²)). In Φ(lam) = exp(−ww/lam)/lam, ww stands for tt/t0S and lam for a relaxation time in units of t0S. All these quantities are positive.
-/

open Real

namespace RelaxationTimesAndStepResponseOf

/-- The relaxation time of the pair is the sum of the particle's relaxation time and the lag time of the separation: tauS = t0S + tdS. -/
theorem pair_relaxation_time_eq_particle_time_add_lag_time (Gs Gm ks Msy t0S etS tauS tdS : ℝ) (hGs : 0 < Gs) (hGm : 0 < Gm) (hks : 0 < ks)
    (eMsy : Msy = Gs ^ 2 / ks) (et0S : t0S = Msy / (2 * Gm)) (eetS : etS = Gm / Gs)
    (etauS : tauS = (1 + etS ^ 2) * t0S) (etdS : tdS = Gm / (2 * ks)) :
    tauS = t0S + tdS := by
  subst etdS etauS eetS et0S eMsy
  field_simp

/-- After the force step, the pair's velocity VxS minus the velocity VinS·(1 − exp(−tt/t0S)) of the particle started from rest, divided by the terminal velocity, equals Φ(1) − Φ(1 + etS²) with ww = tt/t0S. -/
theorem relative_velocity_difference_between_pair_and_particle (tt Gs Gm ks Fs VinS etS Msy t0S tauS VxS : ℝ) (htt : 0 < tt) (hGs : 0 < Gs)
    (hGm : 0 < Gm) (hks : 0 < ks) (hFs : 0 < Fs) (eVinS : VinS = Fs / (2 * Gm))
    (eetS : etS = Gm / Gs) (eMsy : Msy = Gs ^ 2 / ks) (et0S : t0S = Msy / (2 * Gm))
    (etauS : tauS = (1 + etS ^ 2) * t0S)
    (eVxS : VxS = VinS * (1 - exp ((-tt) / tauS) / (1 + etS ^ 2))) :
    (VxS - VinS * (1 - exp ((-tt) / t0S))) / VinS = exp ((-tt) / t0S) - exp ((-tt) / (t0S * (1 + etS ^ 2))) / (1 + etS ^ 2) := by
  subst eVxS etauS et0S eMsy eetS eVinS
  field_simp
  ring

/-- At fixed scaled time ww > 0, the derivative of Φ(lam) = exp(−ww/lam)/lam with respect to the scaled relaxation time lam > 0 is (ww/lam − 1)·exp(−ww/lam)/lam². -/
theorem deriv_phi_wrt_scaled_relaxation_time (lam ww : ℝ) (hlam : 0 < lam) (hww : 0 < ww) :
    deriv (fun lam ↦ exp ((-ww) / lam) / lam) lam = (ww / lam - 1) * exp ((-ww) / lam) / lam ^ 2 := by
  have hder : HasDerivAt (fun lam ↦ exp ((-ww) / lam) / lam) _ lam :=
    ((hasDerivAt_const _ (-ww)).fun_div (hasDerivAt_id' _) (by positivity)).exp.fun_div (hasDerivAt_id' _) (by positivity)
  rw [hder.deriv]
  field_simp
  ring

end RelaxationTimesAndStepResponseOf
